import Mathlib

/-!
# Luminescence decay time and carrier lifetime in an n-type semiconductor

A pulse leaves equal electron and hole excesses in a uniform n-type semiconductor at fixed temperature, with Boltzmann statistics. The equilibrium electron and hole densities are na and pa; M=na+pa. The excess density is x, initially D; t is time. Band-to-band luminescence above background is I=K·x(x+M), with K constant. With net recombination rate U=−dx/dt, the luminescence decay rate is −d(ln I)/dt=U·d[ln(x(x+M))]/dx, the decay time is its reciprocal, and the carrier lifetime is x/U.

Three recombination laws appear: U=x/ts, with constant lifetime ts; U=x/ts+Bs·x(x+M), with nonradiative lifetime ts and radiative coefficient Bs; and the deep-level Shockley–Read–Hall limit U=x(x+M)/(tp(x+M)+tn·x), with electron and hole capture times tn and tp.

Further, u=x/(x+M), and w is a target value of the decay time divided by ts. In decay_time_ratio_eq_half_plus_remainder alone, x instead denotes the injection ratio, the excess density divided by M.
-/

open Real

namespace LuminescenceDecayTimeAndCarrierLifetime

/-- When the electron and hole densities both exceed their equilibrium values by x, their product exceeds its equilibrium value by x(x + na + pa). -/
theorem excess_density_product (x na pa : ℝ) (hx : 0 < x) (hna : 0 < na) (hpa : 0 < pa) :
    (na + x) * (pa + x) - na * pa = x * (x + na + pa) := by
  ring

/-- For an excess density x = D·exp(−t/ts), the luminescence decay rate, minus the time derivative of ln(x(x + M)), equals (1 + x/(x + M))/ts. -/
theorem decay_rate_for_constant_lifetime (t ts D M : ℝ) (ht : 0 < t) (hts : 0 < ts) (hD : 0 < D) (hM : 0 < M) :
    -deriv (fun t ↦ log (D * exp ((-t) / ts) * (D * exp ((-t) / ts) + M))) t = (1 + D * exp ((-t) / ts) / (D * exp ((-t) / ts) + M)) / ts := by
  have hder : HasDerivAt (fun t ↦ log (D * exp ((-t) / ts) * (D * exp ((-t) / ts) + M))) _ t :=
    ((((hasDerivAt_id' _).fun_neg.div_const ts).exp.const_mul D).fun_mul ((((hasDerivAt_id' _).fun_neg.div_const ts).exp.const_mul D).add_const M)).log (by positivity)
  rw [hder.deriv]
  field_simp
  ring

/-- With a constant carrier lifetime ts, the luminescence decay time at excess density x is ts(x + M)/(2x + M). -/
theorem decay_time_for_constant_lifetime (ts M x : ℝ) (hts : 0 < ts) (hM : 0 < M) (hx : 0 < x)
    (hne : deriv (fun x ↦ log (x * (x + M))) x * x / ts ≠ 0) :
    1 / (deriv (fun x ↦ log (x * (x + M))) x * x / ts) = ts * (x + M) / (2 * x + M) := by
  have hder : HasDerivAt (fun x ↦ log (x * (x + M))) _ x :=
    ((hasDerivAt_id' _).fun_mul ((hasDerivAt_id' _).add_const M)).log (by positivity)
  rw [hder.deriv]
  field_simp
  ring

/-- At injection ratio x, the ratio (x + 1)/(2x + 1) of the decay time to the constant lifetime equals 1/2 + 1/(2(2x + 1)). -/
theorem decay_time_ratio_eq_half_plus_remainder (x : ℝ) (hx : 0 < x) :
    (x + 1) / (2 * x + 1) = 1 / 2 + 1 / (2 * (2 * x + 1)) := by
  field_simp
  ring

/-- At the injection ratio (1 − w)/(2w − 1), with w ≠ 1/2, the expression for the ratio of the decay time to the constant lifetime takes the value w. -/
theorem decay_time_ratio_at_target_injection (w : ℝ) (hw : 0 < w) (hne : 2 * ((1 - w) / (2 * w - 1)) + 1 ≠ 0) (hne1 : 2 * w - 1 ≠ 0) :
    ((1 - w) / (2 * w - 1) + 1) / (2 * ((1 - w) / (2 * w - 1)) + 1) = w := by
  grind

/-- At the injection ratio (1 − w)/(2w − 1), with w ≠ 1/2, the expression for the luminescence signal in units of K·M² equals w(1 − w)/(2w − 1)². -/
theorem signal_at_target_injection (w : ℝ) (hw : 0 < w) (hne : 2 * w - 1 ≠ 0) (hne1 : (2 * w - 1) ^ 2 ≠ 0) :
    (1 - w) / (2 * w - 1) * ((1 - w) / (2 * w - 1) + 1) = w * (1 - w) / (2 * w - 1) ^ 2 := by
  grind

/-- When the radiative loss Bs·x(x + M) is added to the nonradiative loss x/ts, the luminescence decay rate is (1 + x/(x + M))(1 + Bs·ts(x + M))/ts. -/
theorem decay_rate_with_radiative_loss (ts M x Bs : ℝ) (hts : 0 < ts) (hM : 0 < M) (hx : 0 < x) (hBs : 0 < Bs) :
    deriv (fun x ↦ log (x * (x + M))) x * (x / ts + Bs * x * (x + M)) = (1 + x / (x + M)) * (1 + Bs * ts * (x + M)) / ts := by
  have hder : HasDerivAt (fun x ↦ log (x * (x + M))) _ x :=
    ((hasDerivAt_id' _).fun_mul ((hasDerivAt_id' _).add_const M)).log (by positivity)
  rw [hder.deriv]
  field_simp

/-- For the deep-level Shockley–Read–Hall rate, the carrier lifetime x/U equals tp + tn·x/(x + M). -/
theorem carrier_lifetime_for_deep_level (M x tn tp : ℝ) (hM : 0 < M) (hx : 0 < x) (htn : 0 < tn) (htp : 0 < tp) :
    x / (x * (x + M) / (tp * (x + M) + tn * x)) = tp + tn * x / (x + M) := by
  field_simp

/-- For the deep-level Shockley–Read–Hall rate, the luminescence decay time equals the carrier lifetime tp + tn·x/(x + M) divided by 1 + x/(x + M). -/
theorem decay_time_for_deep_level (M x tn tp : ℝ) (hM : 0 < M) (hx : 0 < x) (htn : 0 < tn) (htp : 0 < tp)
    (hne : deriv (fun x ↦ log (x * (x + M))) x * x * (x + M) / (tp * (x + M) + tn * x) ≠ 0) :
    1 / (deriv (fun x ↦ log (x * (x + M))) x * x * (x + M) / (tp * (x + M) + tn * x)) = (tp + tn * x / (x + M)) / (1 + x / (x + M)) := by
  have hder : HasDerivAt (fun x ↦ log (x * (x + M))) _ x :=
    ((hasDerivAt_id' _).fun_mul ((hasDerivAt_id' _).add_const M)).log (by positivity)
  rw [hder.deriv]
  field_simp

/-- The derivative of the deep-level decay time (tp + tn·u)/(1 + u) with respect to u is (tn − tp)/(1 + u)². -/
theorem deep_level_decay_time_derivative (u tn tp : ℝ) (hu : 0 < u) (htn : 0 < tn) (htp : 0 < tp) :
    deriv (fun u ↦ (tp + tn * u) / (1 + u)) u = (tn - tp) / (1 + u) ^ 2 := by
  have hder : HasDerivAt (fun u ↦ (tp + tn * u) / (1 + u)) _ u :=
    (((hasDerivAt_id' _).const_mul tn).const_add tp).fun_div ((hasDerivAt_id' _).const_add 1) (by positivity)
  rw [hder.deriv]
  ring

end LuminescenceDecayTimeAndCarrierLifetime
